import Mathlib

/-!
# Apparent vaporisation enthalpy of an oligomeric precursor

A pure liquid is in equilibrium with an ideal-gas vapour of its monomer, dimer and, in the first two theorems, trimer. The Gibbs energy of the liquid does not depend on pressure, and the vaporisation enthalpies do not depend on temperature. The variable y is the reciprocal temperature 1/T, and r is the gas constant. For the j-mer (j = 1, 2, 3), gj is the enthalpy of forming it from the liquid, per mole of j-mer. Its partial pressure, divided by a fixed standard pressure, is qj = bj·exp(−gj·y/r), with constant prefactor bj. P3 = q1 + 2·q2 + 3·q3 is the apparent pressure, in the same unit, found by weighing the transported vapour and treating it as monomeric. mean3 is the mean of g1, g2 and g3 with weights j·qj/P3.
-/

open Real

namespace ApparentVaporisationEnthalpyOfAnOligomeric

/-- For a vapour of monomer, dimer and trimer, −r times the derivative of the logarithm of the apparent pressure with respect to 1/T is the mean of the vaporisation enthalpies weighted by j·qj. -/
theorem apparent_enthalpy_eq_weighted_mean (b1 b2 b3 g1 g2 g3 r y q1 q2 q3 P3 mean3 : ℝ) (hb1 : 0 < b1) (hb2 : 0 < b2)
    (hb3 : 0 < b3) (hg1 : 0 < g1) (hg2 : 0 < g2) (hg3 : 0 < g3) (hr : 0 < r) (hy : 0 < y)
    (eq1 : q1 = b1 * exp ((-g1) * y / r)) (eq2 : q2 = b2 * exp ((-g2) * y / r))
    (eq3 : q3 = b3 * exp ((-g3) * y / r)) (eP3 : P3 = q1 + 2 * q2 + 3 * q3)
    (emean3 : mean3 = (q1 * g1 + 2 * q2 * g2 + 3 * q3 * g3) / P3) :
    (-r) * deriv (fun y ↦ log (b1 * exp ((-g1) * y / r) + 2 * (b2 * exp ((-g2) * y / r)) + 3 * (b3 * exp ((-g3) * y / r)))) y = mean3 := by
  subst emean3 eP3 eq3 eq2 eq1
  have hder : HasDerivAt (fun y ↦ log (b1 * exp ((-g1) * y / r) + 2 * (b2 * exp ((-g2) * y / r)) + 3 * (b3 * exp ((-g3) * y / r)))) _ y :=
    ((((((hasDerivAt_id' _).const_mul (-g1)).div_const r).exp.const_mul b1).fun_add (((((hasDerivAt_id' _).const_mul (-g2)).div_const r).exp.const_mul b2).const_mul 2)).fun_add (((((hasDerivAt_id' _).const_mul (-g3)).div_const r).exp.const_mul b3).const_mul 3)).log (by positivity)
  rw [hder.deriv]
  field_simp
  ring

/-- The derivative of the dimer weight 2·q2/P3 with respect to 1/T is this weight times (mean3 − g2)/r. -/
theorem deriv_dimer_weight (b1 b2 b3 g1 g2 g3 r y q1 q2 q3 P3 mean3 : ℝ) (hb1 : 0 < b1) (hb2 : 0 < b2)
    (hb3 : 0 < b3) (hg1 : 0 < g1) (hg2 : 0 < g2) (hg3 : 0 < g3) (hr : 0 < r) (hy : 0 < y)
    (eq1 : q1 = b1 * exp ((-g1) * y / r)) (eq2 : q2 = b2 * exp ((-g2) * y / r))
    (eq3 : q3 = b3 * exp ((-g3) * y / r)) (eP3 : P3 = q1 + 2 * q2 + 3 * q3)
    (emean3 : mean3 = (q1 * g1 + 2 * q2 * g2 + 3 * q3 * g3) / P3) :
    deriv (fun y ↦ 2 * (b2 * exp ((-g2) * y / r)) / (b1 * exp ((-g1) * y / r) + 2 * (b2 * exp ((-g2) * y / r)) + 3 * (b3 * exp ((-g3) * y / r)))) y = 2 * q2 / P3 * (mean3 - g2) / r := by
  subst emean3 eP3 eq3 eq2 eq1
  have hder : HasDerivAt (fun y ↦ 2 * (b2 * exp ((-g2) * y / r)) / (b1 * exp ((-g1) * y / r) + 2 * (b2 * exp ((-g2) * y / r)) + 3 * (b3 * exp ((-g3) * y / r)))) _ y :=
    (((((hasDerivAt_id' _).const_mul (-g2)).div_const r).exp.const_mul b2).const_mul 2).fun_div ((((((hasDerivAt_id' _).const_mul (-g1)).div_const r).exp.const_mul b1).fun_add (((((hasDerivAt_id' _).const_mul (-g2)).div_const r).exp.const_mul b2).const_mul 2)).fun_add (((((hasDerivAt_id' _).const_mul (-g3)).div_const r).exp.const_mul b3).const_mul 3)) (by positivity)
  rw [hder.deriv]
  field_simp
  ring

/-- For a vapour of monomer and dimer, −r times the derivative of the logarithm of the total vapour pressure with respect to 1/T is the mean of the two vaporisation enthalpies weighted by the partial pressures. -/
theorem total_pressure_enthalpy_eq_weighted_mean (b1 b2 g1 g2 r y q1 q2 : ℝ) (hb1 : 0 < b1) (hb2 : 0 < b2) (hg1 : 0 < g1) (hg2 : 0 < g2)
    (hr : 0 < r) (hy : 0 < y) (eq1 : q1 = b1 * exp ((-g1) * y / r))
    (eq2 : q2 = b2 * exp ((-g2) * y / r)) :
    (-r) * deriv (fun y ↦ log (b1 * exp ((-g1) * y / r) + b2 * exp ((-g2) * y / r))) y = (q1 * g1 + q2 * g2) / (q1 + q2) := by
  subst eq2 eq1
  have hder : HasDerivAt (fun y ↦ log (b1 * exp ((-g1) * y / r) + b2 * exp ((-g2) * y / r))) _ y :=
    (((((hasDerivAt_id' _).const_mul (-g1)).div_const r).exp.const_mul b1).fun_add ((((hasDerivAt_id' _).const_mul (-g2)).div_const r).exp.const_mul b2)).log (by positivity)
  rw [hder.deriv]
  field_simp
  ring

/-- The van 't Hoff enthalpy of the dissociation of one gaseous dimer into two monomers, obtained from the equilibrium constant q1²/q2, is 2·g1 − g2. -/
theorem dimer_dissociation_enthalpy (b1 b2 g1 g2 r y : ℝ) (hb1 : 0 < b1) (hb2 : 0 < b2) (hg1 : 0 < g1) (hg2 : 0 < g2)
    (hr : 0 < r) (hy : 0 < y) :
    (-r) * deriv (fun y ↦ log ((b1 * exp ((-g1) * y / r)) ^ 2 / (b2 * exp ((-g2) * y / r)))) y = 2 * g1 - g2 := by
  have hder : HasDerivAt (fun y ↦ log ((b1 * exp ((-g1) * y / r)) ^ 2 / (b2 * exp ((-g2) * y / r)))) _ y :=
    ((((((hasDerivAt_id' _).const_mul (-g1)).div_const r).exp.const_mul b1).fun_pow 2).fun_div ((((hasDerivAt_id' _).const_mul (-g2)).div_const r).exp.const_mul b2) (by positivity)).log (by positivity)
  rw [hder.deriv]
  field_simp
  ring

end ApparentVaporisationEnthalpyOfAnOligomeric
